import Mathlib

/-!
# Modulation depth of a standing wave in a resist film on a mirror

A plane wave falls normally on a non-absorbing resist film lying on a mirror of reflection amplitude ρ, with 0 ≤ ρ < 1. The dose is proportional to the squared modulus of the field and is not smoothed by diffusion. It varies with depth as E(1 + s cos θ), where E is the mean dose, θ the phase of the standing wave and s = 2ρ/(1 + ρ²) the modulation depth. For a dissolution rate that is a power of the dose, the mean development rate is expressed through a Legendre function of argument u = 1/√(1 − s²), by writing u(1 + s cos θ) as u + √(u² − 1) cos θ. In the first two theorems, a is the reflection amplitude ρ. In the third, a is the modulation depth s.
-/

open Real

namespace ModulationDepthOfAStandingWave

/-- For a reflection amplitude a > 0 and modulation depth s = 2a/(1 + a²), the ratio 1 − s of the dose at a node to the mean dose equals (1 − a)²/(1 + a²). -/
theorem relative_node_dose_from_reflection_amplitude (a : ℝ) (ha : 0 < a) :
    1 - 2 * a / (1 + a ^ 2) = (1 - a) ^ 2 / (1 + a ^ 2) := by
  field_simp
  ring

/-- For a reflection amplitude a > 0, the modulation depth s = 2a/(1 + a²) satisfies 1 − s² = (1 − a²)²/(1 + a²)². -/
theorem one_sub_modulation_depth_sq_from_reflection_amplitude (a : ℝ) (ha : 0 < a) :
    1 - (2 * a / (1 + a ^ 2)) ^ 2 = (1 - a ^ 2) ^ 2 / (1 + a ^ 2) ^ 2 := by
  field_simp
  ring

/-- For a modulation depth a > 0 with √(1 − a²) nonzero, and u = 1/√(1 − a²), the coefficient au of cos θ in u(1 + a cos θ) satisfies (au)² = u² − 1. -/
theorem cosine_coefficient_sq_eq_legendre_argument_sq_sub_one (a : ℝ) (ha : 0 < a) (hne : √(1 - a ^ 2) ≠ 0) :
    (a / √(1 - a ^ 2)) ^ 2 = (1 / √(1 - a ^ 2)) ^ 2 - 1 := by
  grind

end ModulationDepthOfAStandingWave
